import Mathlib

/-!
# Miniband velocity and Fermi surface warping in a layered superlattice

In a doped semiconductor superlattice, electrons move freely within identical layers and tunnel between neighbouring ones. The energy is hb²k²/(2m) − 2t cos(kz d), where k is the in-plane wave number, kz the wave number across the layers, m the in-plane effective mass, t the tunnelling energy, d the period of the stack and hb the reduced Planck constant. The Fermi energy, counted from the miniband centre at k = 0, exceeds 2t, so the Fermi surface is a warped cylinder, open along kz. Its root-mean-square radius is kF, and hb kF/m is the corresponding in-plane velocity. The squares of its largest and smallest radii differ by 8mt/hb².
-/

open Real

namespace MinibandVelocityAndFermiSurfaceWarping

/-- The derivative of the miniband energy −2t cos(kz d) with respect to kz, divided by hb, is (2td/hb) sin(kz d). This is the electron's group velocity across the layers. -/
theorem miniband_group_velocity_across_layers (kz t d hb : ℝ) (ht : 0 < t) (hd : 0 < d) (hhb : 0 < hb) :
    deriv (fun kz ↦ (-2) * t * cos (kz * d)) kz / hb = 2 * t * d / hb * sin (kz * d) := by
  have hder : HasDerivAt (fun kz ↦ (-2) * t * cos (kz * d)) _ kz :=
    ((hasDerivAt_id' _).mul_const d).cos.const_mul ((-2) * t)
  rw [hder.deriv]
  ring

/-- The period d times the difference 8mt/hb² of the squared extreme radii, divided by 4kF, equals 2td/hb divided by hb kF/m. This is the ratio of the largest velocity across the layers to the in-plane velocity at radius kF. -/
theorem warping_expression_eq_velocity_ratio (m t d hb kF : ℝ) (hm : 0 < m) (ht : 0 < t) (hd : 0 < d) (hhb : 0 < hb) (hkF : 0 < kF) :
    d * (8 * m * t / hb ^ 2) / (4 * kF) = 2 * t * d / (hb * (hb * kF / m)) := by
  field_simp
  ring

end MinibandVelocityAndFermiSurfaceWarping
